import Mathlib

/-!
# Width factor of a linear interface in a periodic multilayer

A molybdenum/silicon multilayer repeats with period d, and its relative permittivity depends only on the position along the growth direction. At an interface, the permittivity changes linearly over a width w > 0. In the Fourier coefficient of the permittivity of order m > 0, the contribution of this interface equals that of an abrupt interface with the same midpoint and the same total change, multiplied by the real factor sin x / x. The theorems concern the derivative of this width factor and the derivative of the numerator that appears in it. Their only variable is x = πmw/d, the dimensionless interface width.
-/

open Real

namespace WidthFactorOfALinearInterface

/-- For x > 0, the derivative of the width factor sin x / x with respect to the dimensionless interface width x is (x cos x − sin x)/x². -/
theorem deriv_width_factor (x : ℝ) (hx : 0 < x) :
    deriv (fun x ↦ sin x / x) x = (x * cos x - sin x) / x ^ 2 := by
  have hder : HasDerivAt (fun x ↦ sin x / x) _ x :=
    (hasDerivAt_id' _).sin.fun_div (hasDerivAt_id' _) (by positivity)
  rw [hder.deriv]
  ring

/-- For x > 0, the numerator x cos x − sin x of the width factor's derivative has itself the derivative −x sin x with respect to x. -/
theorem deriv_numerator_of_width_factor_deriv (x : ℝ) (hx : 0 < x) :
    deriv (fun x ↦ x * cos x - sin x) x = (-x) * sin x := by
  have hder : HasDerivAt (fun x ↦ x * cos x - sin x) _ x :=
    ((hasDerivAt_id' _).fun_mul (hasDerivAt_id' _).cos).fun_sub (hasDerivAt_id' _).sin
  rw [hder.deriv]
  ring

end WidthFactorOfALinearInterface
